import Mathlib

/-!
# Two identities for the Dirac ground state of a hydrogen-like ion

One electron moves in the field of a fixed point nucleus of charge Z. Hartree atomic units are used, the rest energy is subtracted, and α is the fine-structure constant. The known Dirac ground state is taken as given: its energy is ε = (γ − 1)/α² with γ = √(1 − (Zα)²), and the ratio of its small to its large radial component is τ = Zα/(1 + γ).

In the theorems, gs is γ, assumed positive; za is Zα, expressed as √(1 − γ²); eg is the scaled energy ε/Z², written as −1/(1 + γ); and tg is τ. Both theorems are algebraic identities among these quantities.
-/

open Real

namespace TwoIdentitiesForTheDiracGround

/-- For γ > 0 and Zα = √(1 − γ²) nonzero, the two forms of the scaled ground-state energy ε/Z² agree: (γ − 1)/(Zα)² = −1/(1 + γ). -/
theorem scaled_dirac_energy_two_forms_agree (gs eg za : ℝ) (hgs : 0 < gs) (hne : za ^ 2 ≠ 0) (eeg : eg = (-1) / (1 + gs))
    (eza : za = √(1 - gs ^ 2)) :
    (gs - 1) / za ^ 2 = eg := by
  subst eza eeg
  grind

/-- For γ > 0 and Zα = √(1 − γ²), the ratio τ = Zα/(1 + γ) of the small to the large component satisfies 2τ/(1 + τ²) = Zα. -/
theorem two_tau_over_one_add_tau_sq_eq_z_alpha (gs za tg : ℝ) (hgs : 0 < gs) (hne : 1 + tg ^ 2 ≠ 0) (eza : za = √(1 - gs ^ 2))
    (etg : tg = za / (1 + gs)) :
    2 * tg / (1 + tg ^ 2) = za := by
  subst etg eza
  grind

end TwoIdentitiesForTheDiracGround
